import Mathlib

/-!
# Germanium enrichment of a silicon–germanium stripe and the flow of the oxide beneath it

Oxidation thins a silicon–germanium stripe on a viscous buried oxide; its germanium is conserved and uniform. xsym and Hsym are the initial germanium fraction and thickness, vsym the constant surface recession speed, tt time. Asym is λ = τ·vsym/H, with H the present thickness and τ the longest stress relaxation time; xi counts relaxation times back from the present. The factor (1+2·Asym·xi)^(−3/2) weights earlier loading in the centre-line residual strain.

The oxide, of thickness hsym and viscosity etasym, is an incompressible Newtonian fluid in Stokes flow without slip. yy is the transverse distance from the centre line, zz the height above the substrate, both taken positive. Assuming fast relaxation, the stripe widens uniformly at strain rate qsym and exerts no normal load. The oxide's velocity, V_y = qsym·yy·zz/hsym and V_z = −qsym·zz²/(2·hsym), and its pressure, p = −etasym·qsym·(1+zz/hsym), are taken as given.
-/

open Real

namespace GermaniumEnrichmentOfASiliconGermanium

/-- The germanium fraction x = xsym·Hsym/H of a film of thickness H = Hsym − vsym·tt grows at the rate dx/dt = x·vsym/H, provided H is nonzero. -/
theorem germanium_fraction_growth_rate (tt Hsym vsym xsym : ℝ) (htt : 0 < tt) (hHsym : 0 < Hsym) (hvsym : 0 < vsym)
    (hxsym : 0 < xsym) (hne : Hsym - vsym * tt ≠ 0) :
    deriv (fun tt ↦ xsym * Hsym / (Hsym - vsym * tt)) tt = xsym * Hsym / (Hsym - vsym * tt) * vsym / (Hsym - vsym * tt) := by
  have hder : HasDerivAt (fun tt ↦ xsym * Hsym / (Hsym - vsym * tt)) _ tt :=
    (hasDerivAt_const _ (xsym * Hsym)).fun_div (((hasDerivAt_id' _).const_mul vsym).const_sub Hsym) hne
  rw [hder.deriv]
  field_simp
  ring

/-- The weight (1 + 2·Asym·xi)^(−3/2) of earlier loading has derivative −3·Asym with respect to xi at xi = 0. -/
theorem loading_history_weight_slope_at_zero (Asym : ℝ) (hAsym : 0 < Asym) (hne : (√(1 + 2 * Asym * 0)) ^ 3 ≠ 0) :
    deriv (fun xi ↦ 1 / (√(1 + 2 * Asym * xi)) ^ 3) 0 = (-3) * Asym := by
  have hder : HasDerivAt (fun xi ↦ 1 / (√(1 + 2 * Asym * xi)) ^ 3) _ 0 :=
    (hasDerivAt_const _ 1).fun_div (((((hasDerivAt_id' _).const_mul (2 * Asym)).const_add 1).sqrt (by positivity)).fun_pow 3) (by positivity)
  rw [hder.deriv]
  norm_num

/-- The oxide velocity satisfies the incompressibility condition ∂V_y/∂yy = −∂V_z/∂zz. -/
theorem oxide_flow_conserves_volume (yy zz hsym qsym : ℝ) (hyy : 0 < yy) (hzz : 0 < zz) (hhsym : 0 < hsym) (hqsym : 0 < qsym) :
    deriv (fun yy ↦ qsym * yy * zz / hsym) yy = -deriv (fun zz ↦ (-qsym) * zz ^ 2 / (2 * hsym)) zz := by
  have hder1 : HasDerivAt (fun yy ↦ qsym * yy * zz / hsym) _ yy :=
    (((hasDerivAt_id' _).const_mul qsym).mul_const zz).div_const hsym
  have hder2 : HasDerivAt (fun zz ↦ (-qsym) * zz ^ 2 / (2 * hsym)) _ zz :=
    (((hasDerivAt_id' _).fun_pow 2).const_mul (-qsym)).div_const (2 * hsym)
  rw [hder1.deriv, hder2.deriv]
  ring

/-- The normal stress in the oxide across the stripe, −p + 2·etasym·∂V_y/∂yy, equals etasym·qsym·(1 + 3·zz/hsym). -/
theorem oxide_transverse_normal_stress (yy zz hsym etasym qsym : ℝ) (hyy : 0 < yy) (hzz : 0 < zz) (hhsym : 0 < hsym)
    (hetasym : 0 < etasym) (hqsym : 0 < qsym) :
    etasym * qsym * (1 + zz / hsym) + 2 * etasym * deriv (fun yy ↦ qsym * yy * zz / hsym) yy = etasym * qsym * (1 + 3 * zz / hsym) := by
  have hder : HasDerivAt (fun yy ↦ qsym * yy * zz / hsym) _ yy :=
    (((hasDerivAt_id' _).const_mul qsym).mul_const zz).div_const hsym
  rw [hder.deriv]
  ring

/-- The vertical normal stress in the oxide, −p + 2·etasym·∂V_z/∂zz, equals etasym·qsym·(1 − zz/hsym). -/
theorem oxide_vertical_normal_stress (zz hsym etasym qsym : ℝ) (hzz : 0 < zz) (hhsym : 0 < hsym) (hetasym : 0 < etasym)
    (hqsym : 0 < qsym) :
    etasym * qsym * (1 + zz / hsym) + 2 * etasym * deriv (fun zz ↦ (-qsym) * zz ^ 2 / (2 * hsym)) zz = etasym * qsym * (1 - zz / hsym) := by
  have hder : HasDerivAt (fun zz ↦ (-qsym) * zz ^ 2 / (2 * hsym)) _ zz :=
    (((hasDerivAt_id' _).fun_pow 2).const_mul (-qsym)).div_const (2 * hsym)
  rw [hder.deriv]
  ring

/-- The shear stress in the oxide, etasym·(∂V_y/∂zz + ∂V_z/∂yy) with ∂V_z/∂yy entered as 0, equals etasym·qsym·yy/hsym. -/
theorem oxide_shear_stress (yy zz hsym etasym qsym : ℝ) (hyy : 0 < yy) (hzz : 0 < zz) (hhsym : 0 < hsym)
    (hetasym : 0 < etasym) (hqsym : 0 < qsym) :
    etasym * (deriv (fun zz ↦ qsym * yy * zz / hsym) zz + 0) = etasym * qsym * yy / hsym := by
  have hder : HasDerivAt (fun zz ↦ qsym * yy * zz / hsym) _ zz :=
    ((hasDerivAt_id' _).const_mul (qsym * yy)).div_const hsym
  rw [hder.deriv]
  ring

/-- The viscous dissipation per unit volume of the oxide, 2·etasym·[(∂V_y/∂yy)² + (∂V_z/∂zz)²] + etasym·(∂V_y/∂zz)², equals etasym·qsym²·(yy² + 4·zz²)/hsym². -/
theorem oxide_dissipation_per_unit_volume (yy zz hsym etasym qsym : ℝ) (hyy : 0 < yy) (hzz : 0 < zz) (hhsym : 0 < hsym)
    (hetasym : 0 < etasym) (hqsym : 0 < qsym) :
    2 * etasym * ((deriv (fun yy ↦ qsym * yy * zz / hsym) yy) ^ 2 + (deriv (fun zz ↦ (-qsym) * zz ^ 2 / (2 * hsym)) zz) ^ 2) + etasym * (deriv (fun zz ↦ qsym * yy * zz / hsym) zz) ^ 2 = etasym * qsym ^ 2 * (yy ^ 2 + 4 * zz ^ 2) / hsym ^ 2 := by
  have hder1 : HasDerivAt (fun yy ↦ qsym * yy * zz / hsym) _ yy :=
    (((hasDerivAt_id' _).const_mul qsym).mul_const zz).div_const hsym
  have hder2 : HasDerivAt (fun zz ↦ (-qsym) * zz ^ 2 / (2 * hsym)) _ zz :=
    (((hasDerivAt_id' _).fun_pow 2).const_mul (-qsym)).div_const (2 * hsym)
  have hder3 : HasDerivAt (fun zz ↦ qsym * yy * zz / hsym) _ zz :=
    ((hasDerivAt_id' _).const_mul (qsym * yy)).div_const hsym
  rw [hder1.deriv, hder2.deriv, hder3.deriv]
  ring

end GermaniumEnrichmentOfASiliconGermanium
